import Mathlib

/-!
# Angular dispersion of an arrayed waveguide grating

In an arrayed waveguide grating, neighbouring guides differ in length by a constant step ΔL and open into a slab, where their light is focused. At vacuum wavelength lam, the guides have effective index n_c = p + q/lam² and the slab has n_s = a + b/lam, with constants p, q, a, b > 0. The value of n_c at lam is ncs.

The order is mm, and dd is the pitch of the guide ends at the array mouth. To first order in the focus angle θ, the light adds in phase when n_c ΔL + n_s dd θ = mm lam. θ is measured at the centre of the array mouth from the axis, positive towards the shorter guides. The centre wavelength l0 focuses at θ = 0, so ΔL = mm l0/nc0, where nc0 is n_c at l0. The group index n_c − lam dn_c/dlam of the guides has the value ng0 at l0.
-/

open Real

namespace AngularDispersionOfAnArrayedWaveguide

/-- At the centre wavelength, the derivative of the focus angle with respect to wavelength is the order times the group index of the guides, divided by the product of slab index, pitch and effective index of the guides. -/
theorem angular_dispersion_at_centre_wavelength (l0 p q a b mm dd nc0 ng0 : ℝ) (hl0 : 0 < l0) (hp : 0 < p) (hq : 0 < q) (ha : 0 < a)
    (hb : 0 < b) (hmm : 0 < mm) (hdd : 0 < dd) (enc0 : nc0 = p + q / l0 ^ 2)
    (eng0 : ng0 = nc0 - l0 * deriv (fun lam ↦ p + q / lam ^ 2) l0) :
    deriv (fun lam ↦ (mm * lam - (p + q / lam ^ 2) * mm * l0 / (p + q / l0 ^ 2)) / ((a + b / lam) * dd)) l0 = mm * ng0 / ((a + b / l0) * dd * nc0) := by
  subst eng0 enc0
  have hder1 : HasDerivAt (fun lam ↦ (mm * lam - (p + q / lam ^ 2) * mm * l0 / (p + q / l0 ^ 2)) / ((a + b / lam) * dd)) _ l0 :=
    (((hasDerivAt_id' _).const_mul mm).fun_sub ((((((hasDerivAt_const _ q).fun_div ((hasDerivAt_id' _).fun_pow 2) (by positivity)).const_add p).mul_const mm).mul_const l0).div_const (p + q / l0 ^ 2))).fun_div ((((hasDerivAt_const _ b).fun_div (hasDerivAt_id' _) (by positivity)).const_add a).mul_const dd) (by positivity)
  have hder2 : HasDerivAt (fun lam ↦ p + q / lam ^ 2) _ l0 :=
    ((hasDerivAt_const _ q).fun_div ((hasDerivAt_id' _).fun_pow 2) (by positivity)).const_add p
  rw [hder1.deriv, hder2.deriv]
  field_simp
  ring

/-- The derivative of n_c/lam with respect to the wavelength lam is minus the group index of the guides divided by lam². -/
theorem deriv_index_div_wavelength_eq_neg_group_index_div_sq (lam p q ncs : ℝ) (hlam : 0 < lam) (hp : 0 < p) (hq : 0 < q)
    (encs : ncs = p + q / lam ^ 2) :
    deriv (fun lam ↦ (p + q / lam ^ 2) / lam) lam = (-(ncs - lam * deriv (fun lam ↦ p + q / lam ^ 2) lam)) / lam ^ 2 := by
  subst encs
  have hder1 : HasDerivAt (fun lam ↦ (p + q / lam ^ 2) / lam) _ lam :=
    (((hasDerivAt_const _ q).fun_div ((hasDerivAt_id' _).fun_pow 2) (by positivity)).const_add p).fun_div (hasDerivAt_id' _) (by positivity)
  have hder2 : HasDerivAt (fun lam ↦ p + q / lam ^ 2) _ lam :=
    ((hasDerivAt_const _ q).fun_div ((hasDerivAt_id' _).fun_pow 2) (by positivity)).const_add p
  rw [hder1.deriv, hder2.deriv]
  ring

end AngularDispersionOfAnArrayedWaveguide
